import Mathlib

/-!
# DC self-bias of a two-frequency capacitive discharge

A plasma between a powered and a grounded electrode is driven by the voltage φ = V₀[cos(ωt + θ) + r cos 2ωt], to which a dc self-bias et adds. The bulk voltage drop is taken as zero. Each sheath has a constant net ion density, so its voltage has magnitude ap·Q² (powered side) or ag·Q² (grounded side), where Q is the charge in that sheath. The two sheath charges add up to a constant Qt, and each falls to zero at least once per period. The symmetry parameter is ep = ag/ap, written out as ag / ap in the first theorem. The number r is the amplitude of the second harmonic divided by that of the fundamental.
-/

open Real

namespace DcSelfBiasOfATwo

/-- If the largest and smallest applied voltages are φ_max = ag·Qt² − et and φ_min = −ap·Qt² − et, as at the collapse of the powered and the grounded sheath, then −(φ_max + ε·φ_min)/(1 + ε) with ε = ag/ap equals the self-bias et. -/
theorem self_bias_from_voltage_extremes (et ap ag Qt : ℝ) (hap : 0 < ap) (hag : 0 < ag) (hQt : 0 < Qt) :
    (-(ag * Qt ^ 2 - et + ag / ap * ((-ap) * Qt ^ 2 - et))) / (1 + ag / ap) = et := by
  field_simp
  ring

/-- For equal amplitudes (r = 1), with voltage extremes 2V₀ and −9V₀/8 at θ = 0 and 9V₀/8 and −2V₀ at θ = π/2, the bias formula gives a value higher by 7V₀/8 at θ = π/2 than at θ = 0, whatever the symmetry parameter ep. -/
theorem bias_change_between_phases_zero_and_half_pi (ep : ℝ) (hep : 0 < ep) :
    (-(9 / 8 - 2 * ep)) / (1 + ep) + (2 - 9 * ep / 8) / (1 + ep) = 7 / 8 := by
  field_simp
  ring

/-- For the bias magnitude V₀(1/2 − 1/(16r)), which applies at ep = 1, θ = 0 and r ≥ 1/4, the ratio to the total amplitude (1 + r)V₀ differs from 1/4 by exactly (2r − 1)²/(16r(1 + r)). -/
theorem bias_shortfall_from_quarter_of_total_amplitude (r : ℝ) (hr : 0 < r) :
    1 / 4 - (1 / 2 - 1 / (16 * r)) / (1 + r) = (2 * r - 1) ^ 2 / (16 * r * (1 + r)) := by
  field_simp
  ring

end DcSelfBiasOfATwo
